import Mathlib

/-!
# Vernier thermometer with two ring resonators: comb drift, envelope position and magnification

Two lossless single-mode ring resonators in series form a Vernier thermometer. A ring's round-trip phase is 2π·v·n·L/cc, with optical frequency v and light speed cc. Index n is linear in v and in temperature change t; circumference L is linear in t. At working frequency v0 and t = 0, na is the effective index, gg the group index, bb = ∂n/∂t, Lr the circumference, aa the linear expansion coefficient.

Linearized, the rings' phases are 2π(x − d1)/f1 and 2π(x − d2)/f2, where x is the detuning from v0, f1, f2 are the free spectral ranges and d1, d2 the resonance comb offsets from v0. The transmission envelope peaks where the phase difference is 2π·kk with integer kk. M = f2/(f2 − f1) is the signed magnification. Lengthening ring 1 by a fraction ee (t in the magnification derivative) replaces f1 by f1/(1 + ee).
-/

open Real

namespace VernierThermometerWithTwoRingResonators

/-- At the working point, the derivative of the round-trip phase with respect to frequency is 2π divided by the free spectral range cc/(gg·Lr). -/
theorem phase_slope_eq_two_pi_div_free_spectral_range (v0 na gg bb aa Lr cc : ℝ) (hv0 : 0 < v0) (hna : 0 < na) (hgg : 0 < gg) (hbb : 0 < bb)
    (haa : 0 < aa) (hLr : 0 < Lr) (hcc : 0 < cc) :
    deriv (fun v ↦ 2 * π * v * (na + (gg - na) * (v - v0) / v0 + bb * 0) * Lr * (1 + aa * 0) / cc) v0 = 2 * π / (cc / (gg * Lr)) := by
  have hder : HasDerivAt (fun v ↦ 2 * π * v * (na + (gg - na) * (v - v0) / v0 + bb * 0) * Lr * (1 + aa * 0) / cc) _ v0 :=
    (((((hasDerivAt_id' _).const_mul (2 * π)).fun_mul ((((((hasDerivAt_id' _).sub_const v0).const_mul (gg - na)).div_const v0).const_add na).add_const (bb * 0))).mul_const Lr).mul_const (1 + aa * 0)).div_const cc
  rw [hder.deriv]
  field_simp
  ring

/-- At the working point, the drift of a resonance with temperature, taken as minus the ratio of the temperature derivative of the phase to its frequency derivative, equals −v0·(bb + na·aa)/gg. -/
theorem thermal_drift_of_resonance_comb (v0 na gg bb aa : ℝ) (hv0 : 0 < v0) (hna : 0 < na) (hgg : 0 < gg) (hbb : 0 < bb)
    (haa : 0 < aa)
    (hne : deriv (fun v ↦ v * (na + (gg - na) * (v - v0) / v0 + bb * 0) * (1 + aa * 0)) v0 ≠ 0) :
    (-deriv (fun t ↦ v0 * (na + (gg - na) * (v0 - v0) / v0 + bb * t) * (1 + aa * t)) 0) / deriv (fun v ↦ v * (na + (gg - na) * (v - v0) / v0 + bb * 0) * (1 + aa * 0)) v0 = (-v0) * (bb + na * aa) / gg := by
  have hder1 : HasDerivAt (fun t ↦ v0 * (na + (gg - na) * (v0 - v0) / v0 + bb * t) * (1 + aa * t)) _ 0 :=
    ((((hasDerivAt_id' _).const_mul bb).const_add (na + (gg - na) * (v0 - v0) / v0)).const_mul v0).fun_mul (((hasDerivAt_id' _).const_mul aa).const_add 1)
  have hder2 : HasDerivAt (fun v ↦ v * (na + (gg - na) * (v - v0) / v0 + bb * 0) * (1 + aa * 0)) _ v0 :=
    ((hasDerivAt_id' _).fun_mul ((((((hasDerivAt_id' _).sub_const v0).const_mul (gg - na)).div_const v0).const_add na).add_const (bb * 0))).mul_const (1 + aa * 0)
  rw [hder1.deriv, hder2.deriv]
  grind

/-- The frequency derivative of the phase difference between the two rings, multiplied by the line spacing f1 of ring 1, equals 2π/M. -/
theorem phase_difference_step_eq_two_pi_div_magnification (x f1 f2 d1 d2 : ℝ) (hx : 0 < x) (hf1 : 0 < f1) (hf2 : 0 < f2) (hd1 : 0 < d1)
    (hd2 : 0 < d2) (hne : f2 / (f2 - f1) ≠ 0) (hne1 : f2 - f1 ≠ 0) :
    f1 * deriv (fun x ↦ 2 * π * ((x - d1) / f1 - (x - d2) / f2)) x = 2 * π / (f2 / (f2 - f1)) := by
  have hder : HasDerivAt (fun x ↦ 2 * π * ((x - d1) / f1 - (x - d2) / f2)) _ x :=
    ((((hasDerivAt_id' _).sub_const d1).div_const f1).fun_sub (((hasDerivAt_id' _).sub_const d2).div_const f2)).const_mul (2 * π)
  rw [hder.deriv]
  field_simp

/-- At the detuning M·d1 − (M − 1)·d2 + kk·f1·f2/(f2 − f1), the phase difference between the rings, divided by 2π, equals kk. For integer kk this is the condition for an envelope peak. -/
theorem phase_difference_at_envelope_peak (f1 f2 d1 d2 kk : ℝ) (hf1 : 0 < f1) (hf2 : 0 < f2) (hd1 : 0 < d1) (hd2 : 0 < d2)
    (hne : f2 - f1 ≠ 0) :
    (f2 / (f2 - f1) * d1 - (f2 / (f2 - f1) - 1) * d2 + kk * f1 * f2 / (f2 - f1) - d1) / f1 - (f2 / (f2 - f1) * d1 - (f2 / (f2 - f1) - 1) * d2 + kk * f1 * f2 / (f2 - f1) - d2) / f2 = kk := by
  field_simp
  ring

/-- The derivative of the magnification with respect to the fractional lengthening t of ring 1, taken at t = 0 and divided by M, equals −(M − 1). -/
theorem relative_derivative_of_magnification_in_ring_one_length (f1 f2 : ℝ) (hf1 : 0 < f1) (hf2 : 0 < f2) (hne : f2 / (f2 - f1) ≠ 0)
    (hne1 : f2 - f1 / (1 + 0) ≠ 0) (hne2 : f2 - f1 ≠ 0) :
    deriv (fun t ↦ f2 / (f2 - f1 / (1 + t))) 0 / (f2 / (f2 - f1)) = -(f2 / (f2 - f1) - 1) := by
  have hder : HasDerivAt (fun t ↦ f2 / (f2 - f1 / (1 + t))) _ 0 :=
    (hasDerivAt_const _ f2).fun_div (((hasDerivAt_const _ f1).fun_div ((hasDerivAt_id' _).const_add 1) (by positivity)).const_sub f2) (by positivity)
  rw [hder.deriv]
  grind

/-- Lengthening ring 1 by the fraction ee multiplies the magnification by (1 + ee)/(1 + M·ee). -/
theorem magnification_ratio_after_lengthening_ring_one (f1 f2 ee : ℝ) (hf1 : 0 < f1) (hf2 : 0 < f2) (hee : 0 < ee) (hne : f2 / (f2 - f1) ≠ 0)
    (hne1 : f2 - f1 / (1 + ee) ≠ 0) (hne2 : f2 - f1 ≠ 0) (hne3 : 1 + ee * f2 / (f2 - f1) ≠ 0) :
    f2 / (f2 - f1 / (1 + ee)) / (f2 / (f2 - f1)) = (1 + ee) / (1 + ee * f2 / (f2 - f1)) := by
  field_simp
  ring

/-- The detuning M·d1 − (M − 1)·d2 of the envelope peak with kk = 0 equals the offset d2 of comb 2 plus M times the difference d1 − d2 of the comb offsets. -/
theorem envelope_offset_eq_comb_offset_add_magnified_difference (f1 f2 d1 d2 : ℝ) (hf1 : 0 < f1) (hf2 : 0 < f2) (hd1 : 0 < d1) (hd2 : 0 < d2)
    (hne : f2 - f1 ≠ 0) :
    f2 / (f2 - f1) * d1 - (f2 / (f2 - f1) - 1) * d2 = d2 + f2 / (f2 - f1) * (d1 - d2) := by
  ring

end VernierThermometerWithTwoRingResonators
